import Mathlib

/-!
# Derivatives for first-order outgassing from a wall

A film of molecules on a wall desorbs at constant temperature. Each molecule leaves independently with a fixed residence time, none returns, and no new ones arrive. Here u > 0 is the time, y > 0 is the residence time, and x = u/y. For molecules sharing the residence time y, the fraction still on the wall is exp(−u/y), and the release rate per initial molecule is exp(−u/y)/y = x·exp(−x)/u.

The vapour enters a chamber of volume V pumped at constant speed S. In the last theorem, a > 0 stands for S/V, so exp(a·u) is the integrating factor of the gas balance. The constant b > 0 is the arbitrary decay rate of a trial function exp(−b·u), which takes the place of the excess of the partial pressure over a chosen limit.
-/

open Real

namespace DerivativesForFirstOrderOutgassingFrom

/-- At fixed residence time y, the derivative of the remaining fraction exp(−u/y) with respect to the time u is minus that fraction divided by y. -/
theorem remaining_fraction_obeys_first_order_desorption (u y : ℝ) (hu : 0 < u) (hy : 0 < y) :
    deriv (fun u ↦ exp ((-u) / y)) u = (-exp ((-u) / y)) / y := by
  have hder : HasDerivAt (fun u ↦ exp ((-u) / y)) _ u :=
    ((hasDerivAt_id' _).fun_neg.div_const y).exp
  rw [hder.deriv]
  ring

/-- The scaled release rate x·exp(−x) has the derivative (1 − x)·exp(−x) with respect to x, the ratio of time to residence time. -/
theorem deriv_scaled_release_rate (x : ℝ) (hx : 0 < x) :
    deriv (fun x ↦ x * exp (-x)) x = (1 - x) * exp (-x) := by
  have hder : HasDerivAt (fun x ↦ x * exp (-x)) _ x :=
    (hasDerivAt_id' _).fun_mul (hasDerivAt_id' _).fun_neg.exp
  rw [hder.deriv]
  ring

/-- At fixed time u, the derivative of exp(−u/y)/u with respect to the residence time y is exp(−u/y)/y². Up to a constant factor, this is the integrand of the outgassing rate for a coverage spread evenly in ln y. -/
theorem antiderivative_of_log_uniform_rate_integrand (u y : ℝ) (hu : 0 < u) (hy : 0 < y) :
    deriv (fun y ↦ exp ((-u) / y) / u) y = exp ((-u) / y) / y ^ 2 := by
  have hder : HasDerivAt (fun y ↦ exp ((-u) / y) / u) _ y :=
    ((hasDerivAt_const _ (-u)).fun_div (hasDerivAt_id' _) (by positivity)).exp.div_const u
  rw [hder.deriv]
  field_simp
  ring

/-- The time derivative of the integrating factor exp(a·u) times the trial function exp(−b·u) equals exp(a·u) times the sum of the trial function's time derivative and a times the trial function. -/
theorem integrating_factor_product_rule_for_exponential_decay (u a b : ℝ) (hu : 0 < u) (ha : 0 < a) (hb : 0 < b) :
    deriv (fun u ↦ exp (a * u) * exp ((-b) * u)) u = exp (a * u) * (deriv (fun u ↦ exp ((-b) * u)) u + a * exp ((-b) * u)) := by
  have hder1 : HasDerivAt (fun u ↦ exp (a * u) * exp ((-b) * u)) _ u :=
    ((hasDerivAt_id' _).const_mul a).exp.fun_mul ((hasDerivAt_id' _).const_mul (-b)).exp
  have hder2 : HasDerivAt (fun u ↦ exp ((-b) * u)) _ u :=
    ((hasDerivAt_id' _).const_mul (-b)).exp
  rw [hder1.deriv, hder2.deriv]
  ring

end DerivativesForFirstOrderOutgassingFrom
